import Mathlib

/-!
# Collisionless flight of sputtered atoms: survival and hit-or-miss variance

A planar target emits atoms into a gas, and a parallel plane, unbounded sideways, counts those that arrive without a collision. Flight is straight up to the first collision, and the collision cross section is the same for all emitted atoms. The symbol mu is the cosine of the angle between the flight direction and the target normal. The symbol s is the optical depth along the normal, that is, the integral of gas number density times cross section over the distance from the target. An atom emitted at mu survives to depth s with probability exp(−s/mu). In a hit-or-miss simulation, each history scores 1 if the atom reaches the plane without a collision and 0 otherwise; q is the probability of scoring 1, and so also the mean score.
-/

open Real

namespace CollisionlessFlightOfSputteredAtomsSurvival

/-- The derivative of the survival probability exp(−s/mu) with respect to the optical depth s is the survival probability itself times −1/mu. -/
theorem deriv_survival_probability_wrt_optical_depth (mu s : ℝ) (hmu : 0 < mu) (hs : 0 < s) :
    deriv (fun s ↦ exp ((-s) / mu)) s = (-exp ((-s) / mu)) / mu := by
  have hder : HasDerivAt (fun s ↦ exp ((-s) / mu)) _ s :=
    ((hasDerivAt_id' _).fun_neg.div_const mu).exp
  rw [hder.deriv]
  ring

/-- The squared deviations of the scores 1 and 0 from the mean q, weighted with their probabilities q and 1 − q, add up to the variance q(1 − q). -/
theorem hit_or_miss_variance_eq (q : ℝ) (hq : 0 < q) :
    q * (1 - q) ^ 2 + (1 - q) * q ^ 2 = q * (1 - q) := by
  ring

end CollisionlessFlightOfSputteredAtomsSurvival
